import Mathlib

/-!
# Normal strain and stiffness coefficients of a strained (110) cubic layer

A linearly elastic cubic crystal layer, such as germanium, has a (110) surface free of traction. A thick substrate imposes the same tensile strain st along both in-plane directions, [11̄0] and [001]. The stiffness constants c₁₁, c₁₂ and c₄₄ in the cube axes are a11, a12 and a44, all taken as positive; the shear stress is 2·a44 times the tensor shear strain.

The strain along the normal [110] is st + dS, so dS is the normal strain minus the in-plane strain. Zero normal stress requires (a11 + 2·a12)·st + (a11 + a12 + 2·a44)/2·dS = 0. The solution of this equation for dS is a premise of the theorem on the normal strain.

Equal strain in all directions gives a normal stress of a11 + 2·a12 per unit strain. The coefficients of the three normal strains in the equation for the stress along [110] must therefore add up to this value.
-/

open Real

namespace NormalStrainAndStiffnessCoefficientsOf

/-- If the cube-edge stiffness a11 is used as the coefficient of the normal strain in the equation for the stress along [110], the sum of the three coefficients minus the required a11 + 2·a12 is (a11 − a12 − 2·a44)/2. -/
theorem coefficient_sum_mismatch_with_cube_edge_stiffness (a11 a12 a44 : ℝ) (ha11 : 0 < a11) (ha12 : 0 < a12) (ha44 : 0 < a44) :
    (a11 + a12 - 2 * a44) / 2 + a12 + a11 - (a11 + 2 * a12) = (a11 - a12 - 2 * a44) / 2 := by
  ring

/-- With the value of dS set by zero normal stress, the strain along the layer normal is −st·(a11 + 3·a12 − 2·a44)/(a11 + a12 + 2·a44). -/
theorem normal_strain_from_in_plane_strain (a11 a12 a44 st dS : ℝ) (ha11 : 0 < a11) (ha12 : 0 < a12) (ha44 : 0 < a44) (hst : 0 < st)
    (edS : dS = (-2) * st * (a11 + 2 * a12) / (a11 + a12 + 2 * a44)) :
    st + dS = (-st) * (a11 + 3 * a12 - 2 * a44) / (a11 + a12 + 2 * a44) := by
  subst edS
  field_simp
  ring

end NormalStrainAndStiffnessCoefficientsOf
